import Mathlib

/-!
# Reflection at a buried interface and the pseudodielectric function of a film on a substrate

Light falls from vacuum at angle φ to the normal on a flat film covering a semi-infinite substrate, both homogeneous, isotropic and nonmagnetic. Here w = sin²φ. The dielectric constants are ef = q² + w (film) and es = p² + w (substrate), where q and p are the respective normal wavevector components divided by the vacuum wavenumber. The buried interface has reflection coefficients us (s polarization, electric field) and vs (p polarization, magnetic field).

With Z the field's round-trip factor through the film, As and Bs are the coefficients in the pseudodielectric function
⟨ε⟩ = w + q²[(1 − As·Z − us·vs·Z²)/(1 − Bs·Z + us·vs·Z²)]².
For thick films, ⟨ε⟩ − ef = C·Z + O(Z²), with C = 2q²(Bs − As). These expressions are taken as given. Absorbing media have complex q and p; the theorems are algebraic identities for real, positive q, p and w.
-/

open Real

namespace ReflectionAtABuriedInterfaceAnd

/-- The p-polarized Fresnel coefficient of the film–substrate interface, (q/ef − p/es)/(q/ef + p/es), equals vs = us·(w − qp)/(w + qp), where us = (q − p)/(q + p) is the s-polarized coefficient. -/
theorem buried_p_reflection_in_terms_of_s_reflection (p q w ef es us vs : ℝ) (hp : 0 < p) (hq : 0 < q) (hw : 0 < w) (eef : ef = q ^ 2 + w)
    (ees : es = p ^ 2 + w) (eus : us = (q - p) / (q + p))
    (evs : vs = us * (w - q * p) / (w + q * p)) :
    (q / ef - p / es) / (q / ef + p / es) = vs := by
  subst evs eus ees eef
  field_simp
  ring

/-- The expression for C on a general buried stack, 4q²[(ef·(1 − w) − w)·us + ef·vs]/(w·(ef − 1)), equals 2q²(Bs − As) when us and vs are the reflection coefficients of a single film–substrate interface and ef ≠ 1. -/
theorem stack_coefficient_reduces_to_single_substrate_coefficient (p q w ef us As Bs vs : ℝ) (hp : 0 < p) (hq : 0 < q) (hw : 0 < w)
    (hne : (ef - 1) * (w + q * p) ≠ 0) (hne1 : w * (q ^ 2 + w - 1) ≠ 0)
    (eef : ef = q ^ 2 + w) (eus : us = (q - p) / (q + p))
    (eAs : As = 2 * us * (ef + 1) * q * p / ((ef - 1) * (w + q * p)))
    (eBs : Bs = 2 * us * (q ^ 2 + ef * (1 - w)) / ((ef - 1) * (w + q * p)))
    (evs : vs = us * (w - q * p) / (w + q * p)) :
    4 * q ^ 2 * (((q ^ 2 + w) * (1 - w) - w) * us + (q ^ 2 + w) * vs) / (w * (q ^ 2 + w - 1)) = 2 * q ^ 2 * (Bs - As) := by
  subst evs eBs eAs eus eef
  field_simp
  ring

end ReflectionAtABuriedInterfaceAnd
